import Mathlib

/-!
# Defect relaxation and the Meyer-Neldel rule in resistance drift

The resistance of a melt-quenched Ge₂Sb₂Te₅ cell drifts as defects relax. The premises are that defects relax independently and irreversibly, each over its own energy barrier E, and that all are unrelaxed at time t = 0. At the annealing temperature Ta, the time constant is τ₀ exp(E/(k Ta)), with k the Boltzmann constant and τ₀ the same for all barriers. Then x = t/τ₀ is the reduced time, u = E/(k Ta) is the reduced barrier, and 1 − exp(−x exp(−u)) is the relaxed fraction of the defects with barrier E.

If the attempt time instead follows a Meyer-Neldel rule, the time constant is τ₀₀ exp(E/(k Ta) − E/(k Tm)), with Tm the Meyer-Neldel temperature and τ₀₀ a constant. Here en = E/k is the barrier expressed as a temperature.
-/

open Real

namespace DefectRelaxationAndTheMeyerNeldel

/-- For defects with a given barrier, the derivative of the relaxed fraction with respect to ln x, written as x times the derivative with respect to x, equals y exp(−y), where y = x exp(−u). -/
theorem log_time_derivative_of_relaxed_fraction (x u : ℝ) (hx : 0 < x) (hu : 0 < u) :
    x * deriv (fun x ↦ 1 - exp ((-x) * exp (-u))) x = x * exp (-u) * exp ((-x) * exp (-u)) := by
  have hder : HasDerivAt (fun x ↦ 1 - exp ((-x) * exp (-u))) _ x :=
    ((hasDerivAt_id' _).fun_neg.mul_const (exp (-u))).exp.const_sub 1
  rw [hder.deriv]
  ring

/-- The two energy terms in the exponent of the Meyer-Neldel time constant combine into a single term, en divided by the effective temperature Ta/(1 − Ta/Tm), provided Ta differs from Tm. -/
theorem meyer_neldel_exponent_eq_barrier_over_effective_temperature (en Ta Tm : ℝ) (hen : 0 < en) (hTa : 0 < Ta) (hTm : 0 < Tm)
    (hne : Ta / (1 - Ta / Tm) ≠ 0) (hne1 : 1 - Ta / Tm ≠ 0) :
    en / Ta - en / Tm = en / (Ta / (1 - Ta / Tm)) := by
  field_simp

end DefectRelaxationAndTheMeyerNeldel
